import Mathlib

/-!
# Phonon interpolation error from a three-cell ring

Identical atomic planes of mass M and spacing a move along their normal, with the wavevector q along it too. Harmonic springs K1 and K2 (both positive) join each plane to its first and second neighbours on either side, and th = q·a is the phase advance from one plane to the next. The dynamical matrix D, whose eigenvalue is ω², then satisfies M·D = 2·K1·(1 − cos th) + 2·K2·(1 − cos(2·th)).

Force constants taken from a periodic ring of three cells merge the second neighbours with the first neighbours on the opposite side. Fourier interpolation that assigns each merged constant to the shortest vector gives 2·K1 + 2·K2 − 2·(K1 + K2)·cos th in place of M·D. The interpolation error is this expression minus M·D, so it carries the factor M.
-/

open Real

namespace PhononInterpolationErrorFromAThree

/-- For the three-cell ring, the interpolated value of M·D minus the true one equals −2·K2·(cos th − cos(2·th)). -/
theorem three_cell_interpolation_error (th K1 K2 : ℝ) (hK1 : 0 < K1) (hK2 : 0 < K2) :
    2 * K1 + 2 * K2 - 2 * (K1 + K2) * cos th - (2 * K1 * (1 - cos th) + 2 * K2 * (1 - cos (2 * th))) = (-2) * K2 * (cos th - cos (2 * th)) := by
  ring

/-- At th = π, the error expression −2·K2·(cos th − cos(2·th)) of the three-cell ring equals 4·K2. -/
theorem three_cell_error_at_pi (K2 : ℝ) (hK2 : 0 < K2) :
    (-2) * K2 * (cos π - cos (2 * π)) = 4 * K2 := by
  simp
  ring

end PhononInterpolationErrorFromAThree
